import Mathlib

/-!
# Orbital lengths from direct and exchange energies in a jellium model of Na₈

A 1d electron outside fixed closed shells 1s² 1p⁶ interacts with them through κ/r₁₂, where κ = e²/(4πε₀). The radial functions are oscillator functions of length α (1d) and β (core). Put Λ² = α² + β², u = β²/Λ², v = 1 − u and E₀ = κ/(√π Λ).

The direct integrals are taken as given: R⁰(ds,ds) = (2/15)(8 + 4u + 3u²)E₀ and R⁰(dp,dp) = (2/15)(8 + 4u + 3u² − 5u³)E₀. The direct energy is J = 2R⁰(ds,ds) + 6R⁰(dp,dp). The exchange energies with the two shells satisfy K_p/K_s = 31v/3. With D = 32 + 16u + 12u² − 15u³, this gives α = (4κ/(15√π))·D√v/J.

In the first theorem y is u. In the second, X, Y, Z are K_s, K_p, J; vsym, usym, Dsym are v, u, D; and Asym = D√v/J is α divided by 4κ/(15√π).
-/

open Real

namespace OrbitalLengthsFromDirectAndExchange

/-- The direct integrals of the 1d electron with the 1s and 1p shells, weighted by the occupations 2 and 6, add up to (4/15)(32 + 16u + 12u² − 15u³) in units of E₀. -/
theorem direct_integrals_sum_to_core_direct_energy (y : ℝ) (hy : 0 < y) :
    2 * (2 / 15) * (8 + 4 * y + 3 * y ^ 2) + 6 * (2 / 15) * (8 + 4 * y + 3 * y ^ 2 - 5 * y ^ 3) = 4 / 15 * (32 + 16 * y + 12 * y ^ 2 - 15 * y ^ 3) := by
  ring

/-- For positive K_s, K_p and J, the quantity A = D√v/J, which is proportional to the 1d length α and assumed nonzero, satisfies (J/A) ∂A/∂J = −1 at fixed exchange energies. -/
theorem outer_length_log_derivative_in_direct_energy_eq_neg_one (X Y Z vsym usym Dsym Asym : ℝ) (hX : 0 < X) (hY : 0 < Y) (hZ : 0 < Z) (hne : Asym ≠ 0)
    (evsym : vsym = 3 * Y / (31 * X)) (eusym : usym = 1 - vsym)
    (eDsym : Dsym = 32 + 16 * usym + 12 * usym ^ 2 - 15 * usym ^ 3)
    (eAsym : Asym = Dsym * √vsym / Z) :
    Z * deriv (fun Z ↦ (32 + 16 * (1 - 3 * Y / (31 * X)) + 12 * (1 - 3 * Y / (31 * X)) ^ 2 - 15 * (1 - 3 * Y / (31 * X)) ^ 3) * √(3 * Y / (31 * X)) / Z) Z / Asym = -1 := by
  subst eAsym eDsym eusym evsym
  have hder : HasDerivAt (fun Z ↦ (32 + 16 * (1 - 3 * Y / (31 * X)) + 12 * (1 - 3 * Y / (31 * X)) ^ 2 - 15 * (1 - 3 * Y / (31 * X)) ^ 3) * √(3 * Y / (31 * X)) / Z) _ Z :=
    (hasDerivAt_const _ ((32 + 16 * (1 - 3 * Y / (31 * X)) + 12 * (1 - 3 * Y / (31 * X)) ^ 2 - 15 * (1 - 3 * Y / (31 * X)) ^ 3) * √(3 * Y / (31 * X)))).fun_div (hasDerivAt_id' _) (by positivity)
  rw [hder.deriv]
  grind

end OrbitalLengthsFromDirectAndExchange
